import Mathlib

/-!
# Barrier point and crossing orbits in the two-centre Coulomb problem

An electron moves in the field of two fixed nuclei with charge numbers za and zb, a distance d apart (atomic units, nuclear repulsion omitted). Between them, at distance x from nucleus za, its potential energy is −za/x − zb/(d − x); xs is the distance of the barrier top from nucleus za.

For classical planar orbits of energy E, put u = −E·d. With r₁, r₂ the electron's distances from the nuclei za, zb, the motion separates in ξ = (r₁ + r₂)/d and η = (r₁ − r₂)/d, with momenta p_ξ, p_η and separation constant a:

(ξ² − 1)p_ξ² = d·[(za + zb)ξ − uξ²/2 − a],
(1 − η²)p_η² = d·[a − (za − zb)η + uη²/2].

For za + zb ≤ u < (√za + √zb)², motion requires a ≤ za + zb − u/2, and orbits cross between the nuclei if a > (za − zb)²/(2u).
-/

open Real

namespace BarrierPointAndCrossingOrbitsIn

/-- For positive za, zb and d, at the point xs = d·√za/(√za + √zb), taken to be distinct from d, the x-derivatives of the potential energies −za/x and −zb/(d − x) are equal and opposite. The axial forces of the two nuclei on the electron thus cancel there. -/
theorem axial_forces_cancel_at_barrier_point (za zb d xs : ℝ) (hza : 0 < za) (hzb : 0 < zb) (hd : 0 < d) (hne : d - xs ≠ 0)
    (exs : xs = d * √za / (√za + √zb)) :
    deriv (fun x ↦ (-za) / x) xs = -deriv (fun x ↦ (-zb) / (d - x)) xs := by
  subst exs
  have hder1 : HasDerivAt (fun x ↦ (-za) / x) _ (d * √za / (√za + √zb)) :=
    (hasDerivAt_const _ (-za)).fun_div (hasDerivAt_id' _) (by positivity)
  have hder2 : HasDerivAt (fun x ↦ (-zb) / (d - x)) _ (d * √za / (√za + √zb)) :=
    (hasDerivAt_const _ (-zb)).fun_div ((hasDerivAt_id' _).const_sub d) (by positivity)
  rw [hder1.deriv, hder2.deriv]
  grind

/-- For positive za, zb and u, the difference between za + zb − u/2, the upper limit of the separation constant, and (za − zb)²/(2u), its threshold for crossing, equals ((√za + √zb)² − u)·(u − (√za − √zb)²)/(2u). -/
theorem crossing_range_of_separation_constant_factorizes (za zb u : ℝ) (hza : 0 < za) (hzb : 0 < zb) (hu : 0 < u) :
    za + zb - u / 2 - (za - zb) ^ 2 / (2 * u) = ((√za + √zb) ^ 2 - u) * (u - (√za - √zb) ^ 2) / (2 * u) := by
  grind

end BarrierPointAndCrossingOrbitsIn
